import Mathlib

/-!
# Change of the ring-carbon mass fraction of a film on deprotection

A film's ring parameter is the mass fraction of carbon in aromatic or small rings. Deprotection of acetal-protected phenols removes fragments of one composition (protecting group minus one hydrogen). Unless stated otherwise, these leave the film completely, no remaining ring forms or opens, and no other mass enters or leaves.

r0 is the initial ring parameter, w the initial mass fraction of fragments, q the ring-carbon mass per unit fragment mass, and f the fraction of fragments split off. The resulting ring parameter is rf = (r0 − f·w·q)/(1 − f·w).

g is the fraction of remaining fragments removed in a second stage, or the fraction a second molecule loses. w1 is the fragments' mass fraction after the first stage, v the fraction of split-off matter that escapes, and d the initial mass fraction of calixarene bridge carbons. The theorems assume positive r0, w, q, f, g, v, d and nonzero denominators.
-/

open Real

namespace ChangeOfTheRingCarbonMass

/-- Deprotection changes the ring parameter by rf − r0 = f·w·(r0 − q)/(1 − f·w). -/
theorem ring_parameter_change (r0 w q f rf : ℝ) (hr0 : 0 < r0) (hw : 0 < w) (hq : 0 < q) (hf : 0 < f)
    (hne : 1 - f * w ≠ 0) (erf : rf = (r0 - f * w * q) / (1 - f * w)) :
    rf - r0 = f * w * (r0 - q) / (1 - f * w) := by
  subst erf
  field_simp
  ring

/-- Per unit initial mass, the remaining mass minus the remaining ring carbon equals the sum of a core term, (1 − w) − (r0 − w·q), and a term for the fragments still attached, (1 − f)·w·(1 − q). -/
theorem remaining_non_ring_mass_splits_into_core_and_fragments (r0 w q f : ℝ) (hr0 : 0 < r0) (hw : 0 < w) (hq : 0 < q) (hf : 0 < f) :
    1 - f * w - r0 + f * w * q = 1 - w - (r0 - w * q) + (1 - f) * w * (1 - q) := by
  ring

/-- Deprotection multiplies the difference between the film's ring parameter and the fragment's ring content q by 1/(1 − f·w). -/
theorem distance_from_fragment_ring_content (r0 w q f rf : ℝ) (hr0 : 0 < r0) (hw : 0 < w) (hq : 0 < q) (hf : 0 < f)
    (hne : 1 - f * w ≠ 0) (erf : rf = (r0 - f * w * q) / (1 - f * w)) :
    rf - q = (r0 - q) / (1 - f * w) := by
  subst erf
  field_simp
  ring

/-- The derivative of the ring parameter with respect to the extent of deprotection f is w·(r0 − q)/(1 − f·w)². -/
theorem ring_parameter_derivative_in_extent (r0 w q f : ℝ) (hr0 : 0 < r0) (hw : 0 < w) (hq : 0 < q) (hf : 0 < f)
    (hne : 1 - f * w ≠ 0) (hne1 : (1 - f * w) ^ 2 ≠ 0) :
    deriv (fun f ↦ (r0 - f * w * q) / (1 - f * w)) f = w * (r0 - q) / (1 - f * w) ^ 2 := by
  have hder : HasDerivAt (fun f ↦ (r0 - f * w * q) / (1 - f * w)) _ f :=
    ((((hasDerivAt_id' _).mul_const w).mul_const q).const_sub r0).fun_div (((hasDerivAt_id' _).mul_const w).const_sub 1) hne
  rw [hder.deriv]
  ring

/-- If rf differs from q, the extent of deprotection is f = (rf − r0)/(w·(rf − q)). -/
theorem extent_of_deprotection_from_ring_parameter (r0 w q f rf : ℝ) (hr0 : 0 < r0) (hw : 0 < w) (hq : 0 < q) (hf : 0 < f)
    (hne : 1 - f * w ≠ 0) (hne1 : w * (rf - q) ≠ 0)
    (erf : rf = (r0 - f * w * q) / (1 - f * w)) :
    (rf - r0) / (w * (rf - q)) = f := by
  subst erf
  grind

/-- Removing the fraction f of the fragments, which leaves the fragment mass fraction w1 = w·(1 − f)/(1 − f·w), and then the fraction g of the rest gives the same ring parameter as removing the fraction f + g·(1 − f) in one stage. -/
theorem two_stage_removal_equals_single_stage (r0 w q f g rf w1 : ℝ) (hr0 : 0 < r0) (hw : 0 < w) (hq : 0 < q) (hf : 0 < f) (hg : 0 < g)
    (hne : 1 - f * w ≠ 0) (hne1 : 1 - g * w1 ≠ 0) (hne2 : 1 - (f + g * (1 - f)) * w ≠ 0)
    (erf : rf = (r0 - f * w * q) / (1 - f * w)) (ew1 : w1 = w * (1 - f) / (1 - f * w)) :
    (rf - g * w1 * q) / (1 - g * w1) = (r0 - (f + g * (1 - f)) * w * q) / (1 - (f + g * (1 - f)) * w) := by
  subst ew1 erf
  field_simp
  ring

/-- For two initially identical molecules that lose the fractions f and g of their fragments, the summed ring carbon divided by the summed mass equals the ring parameter at the mean extent (f + g)/2. -/
theorem uneven_removal_from_two_molecules_equals_mean_extent (r0 w q f g : ℝ) (hr0 : 0 < r0) (hw : 0 < w) (hq : 0 < q) (hf : 0 < f) (hg : 0 < g)
    (hne : 2 - (f + g) * w ≠ 0) (hne1 : 1 - (f + g) / 2 * w ≠ 0) :
    (2 * r0 - (f + g) * w * q) / (2 - (f + g) * w) = (r0 - (f + g) / 2 * w * q) / (1 - (f + g) / 2 * w) := by
  field_simp

/-- If only the fraction v of the split-off matter escapes and the rest stays with its rings opened, the ring parameter is taken as (r0 − f·w·q)/(1 − f·v·w). It then differs from r0 by f·w·(v·r0 − q)/(1 − f·v·w). -/
theorem ring_parameter_change_with_retained_ring_opened_byproduct (r0 w q f v : ℝ) (hr0 : 0 < r0) (hw : 0 < w) (hq : 0 < q) (hf : 0 < f) (hv : 0 < v)
    (hne : 1 - f * v * w ≠ 0) :
    (r0 - f * w * q) / (1 - f * v * w) - r0 = f * w * (v * r0 - q) / (1 - f * v * w) := by
  grind

/-- Counting the bridge carbons as ring carbon, which replaces r0 by r0 + d, adds d/(1 − f·w) to the ring parameter after deprotection. -/
theorem ring_parameter_shift_from_counting_bridge_carbons (r0 w q f d rf : ℝ) (hr0 : 0 < r0) (hw : 0 < w) (hq : 0 < q) (hf : 0 < f) (hd : 0 < d)
    (hne : 1 - f * w ≠ 0) (erf : rf = (r0 - f * w * q) / (1 - f * w)) :
    (r0 + d - f * w * q) / (1 - f * w) = rf + d / (1 - f * w) := by
  subst erf
  ring

end ChangeOfTheRingCarbonMass
